import Mathlib

/-!
# Charge-control law and drain current of a cylindrical gate-all-around transistor

An undoped semiconductor wire of radius Rs and permittivity es is surrounded by an oxide and a gate. Electrons, the only space charge, obey Boltzmann statistics; the channel is gradual, the mobility constant. ps is the thermal voltage kT/q, Cs the oxide capacitance and Qv the electron charge magnitude, both per unit area of wire surface, and Qz = 4·es·ps/Rs. The density n at relative radius rho = r/Rs is proportional to 1/(1−b·rho²)², with b = Qv/(Qv+Qz). The charge magnitude per unit length inside r is λ = λ0·b·rho²/(1−b·rho²), with λ0 = 8π·es·ps. The charge-control law reads Vg−V0−V = Qv/Cs + ps·log(Qv(Qv+Qz)/Qz²), with gate voltage Vg, constant V0 and quasi-Fermi potential V. The drain current is proportional to ∫Qv dV along the channel. The theorems check algebra and calculus steps behind these results.
-/

open Real

namespace ChargeControlLawAndDrainCurrent

/-- With the profile parameter b = Qv/(Qv + Qz), the combination b/(1 − b)², which appears in the potential at the wall of the wire, equals Qv(Qv + Qz)/Qz². -/
theorem wall_potential_factor_in_terms_of_charge (Qv Qz : ℝ) (hQv : 0 < Qv) (hQz : 0 < Qz) (hne : (1 - Qv / (Qv + Qz)) ^ 2 ≠ 0) :
    Qv / (Qv + Qz) / (1 - Qv / (Qv + Qz)) ^ 2 = Qv * (Qv + Qz) / Qz ^ 2 := by
  grind

/-- The derivative of the right side of the charge-control law with respect to the charge Qv is 1/Cs + ps/Qv + ps/(Qv + Qz). -/
theorem charge_control_voltage_derivative (ps Cs Qv Qz : ℝ) (hps : 0 < ps) (hCs : 0 < Cs) (hQv : 0 < Qv) (hQz : 0 < Qz) :
    deriv (fun Qv ↦ Qv / Cs + ps * log (Qv * (Qv + Qz) / Qz ^ 2)) Qv = 1 / Cs + ps / Qv + ps / (Qv + Qz) := by
  have hder : HasDerivAt (fun Qv ↦ Qv / Cs + ps * log (Qv * (Qv + Qz) / Qz ^ 2)) _ Qv :=
    ((hasDerivAt_id' _).div_const Cs).fun_add (((((hasDerivAt_id' _).fun_mul ((hasDerivAt_id' _).add_const Qz)).div_const (Qz ^ 2)).log (by positivity)).const_mul ps)
  rw [hder.deriv]
  field_simp
  ring

/-- The charge Qv times the derivative of the right side of the charge-control law with respect to Qv equals Qv/Cs + 2·ps − ps·Qz/(Qv + Qz), the integrand of the drain current as an integral over charge. -/
theorem charge_times_voltage_derivative_eq_current_integrand (ps Cs Qv Qz : ℝ) (hps : 0 < ps) (hCs : 0 < Cs) (hQv : 0 < Qv) (hQz : 0 < Qz) :
    Qv * deriv (fun Qv ↦ Qv / Cs + ps * log (Qv * (Qv + Qz) / Qz ^ 2)) Qv = Qv / Cs + 2 * ps - ps * Qz / (Qv + Qz) := by
  have hder : HasDerivAt (fun Qv ↦ Qv / Cs + ps * log (Qv * (Qv + Qz) / Qz ^ 2)) _ Qv :=
    ((hasDerivAt_id' _).div_const Cs).fun_add (((((hasDerivAt_id' _).fun_mul ((hasDerivAt_id' _).add_const Qz)).div_const (Qz ^ 2)).log (by positivity)).const_mul ps)
  rw [hder.deriv]
  field_simp
  ring

/-- The virial expression (ps·λ/π + λ²/(8π²·es))/r² for the electron pressure nkT, evaluated at the wall where r = Rs and λ = 2π·Rs·Qv, equals Qv(Qv + 4·es·ps/Rs)/(2·es). -/
theorem virial_pressure_at_wall_in_terms_of_charge (es ps Rs Qv : ℝ) (hes : 0 < es) (hps : 0 < ps) (hRs : 0 < Rs) (hQv : 0 < Qv) :
    (ps * 2 * π * Rs * Qv / π + (2 * π * Rs * Qv) ^ 2 / (8 * π ^ 2 * es)) / Rs ^ 2 = Qv * (Qv + 4 * es * ps / Rs) / (2 * es) := by
  field_simp
  ring

/-- The normalized enclosed charge f = λ/λ0 = b·rho²/(1 − b·rho²) satisfies rho·df/drho = 2f(1 + f) for positive b and rho with b·rho² ≠ 1. -/
theorem enclosed_charge_profile_satisfies_radial_equation (b rho : ℝ) (hb : 0 < b) (hrho : 0 < rho) (hne : 1 - b * rho ^ 2 ≠ 0) :
    rho * deriv (fun rho ↦ b * rho ^ 2 / (1 - b * rho ^ 2)) rho = 2 * (b * rho ^ 2 / (1 - b * rho ^ 2)) * (1 + b * rho ^ 2 / (1 - b * rho ^ 2)) := by
  have hder : HasDerivAt (fun rho ↦ b * rho ^ 2 / (1 - b * rho ^ 2)) _ rho :=
    (((hasDerivAt_id' _).fun_pow 2).const_mul b).fun_div ((((hasDerivAt_id' _).fun_pow 2).const_mul b).const_sub 1) hne
  rw [hder.deriv]
  grind

end ChargeControlLawAndDrainCurrent
